import Mathlib

/-!
# Interaction terms in the chemical potentials of an InSb–InAs solution film

A relaxed zinc blende film is a solution of InSb and InAs, with antimony and arsenic sharing one sublattice. The fraction of InSb formula units is x, and that of InAs is 1 − x. The mixing enthalpy per formula unit, M, is taken in the regular-solution form M = w·x·(1 − x), where w is the interaction parameter, a positive energy per formula unit. The derivative in the theorems is that of the mixing enthalpy with respect to x at constant w. The contribution of the mixing enthalpy to the chemical potential is M + (1 − x)·dM/dx for InSb and M − x·dM/dx for InAs.
-/

open Real

namespace InteractionTermsInTheChemicalPotentials

/-- The mixing enthalpy contributes w(1 − x)² to the chemical potential of InSb in the film. -/
theorem insb_chemical_potential_interaction_term (x w M : ℝ) (hx : 0 < x) (hw : 0 < w) (eM : M = w * x * (1 - x)) :
    M + (1 - x) * deriv (fun x ↦ w * x * (1 - x)) x = w * (1 - x) ^ 2 := by
  subst eM
  have hder : HasDerivAt (fun x ↦ w * x * (1 - x)) _ x :=
    ((hasDerivAt_id' _).const_mul w).fun_mul ((hasDerivAt_id' _).const_sub 1)
  rw [hder.deriv]
  ring

/-- The mixing enthalpy contributes wx² to the chemical potential of InAs in the film. -/
theorem inas_chemical_potential_interaction_term (x w M : ℝ) (hx : 0 < x) (hw : 0 < w) (eM : M = w * x * (1 - x)) :
    M - x * deriv (fun x ↦ w * x * (1 - x)) x = w * x ^ 2 := by
  subst eM
  have hder : HasDerivAt (fun x ↦ w * x * (1 - x)) _ x :=
    ((hasDerivAt_id' _).const_mul w).fun_mul ((hasDerivAt_id' _).const_sub 1)
  rw [hder.deriv]
  ring

end InteractionTermsInTheChemicalPotentials
